import Mathlib

/-!
# TiCl₄ pulse on hydroxylated titania: decay-rate discriminant and pulse rescaling

In an isothermal mean-field model, TiCl₄ adsorbs irreversibly on hydroxylated titania and eliminates two HCl molecules in successive reversible steps at constant HCl pressure. The forward rate constants of the first and second eliminations are g1 and g2; b1 and b2 are the corresponding reverse constants multiplied by the HCl pressure. The fraction θ₃ of sites carrying bound TiCl₂ obeys

d²θ₃/dt² + sig·dθ₃/dt + prd·θ₃ = g1·g2·(1 − θ₀),

where t is time, θ₀ is the free-site fraction, sig = g1 + g2 + b1 + b2 and prd = g1·g2 + g1·b2 + b1·b2. The two decay rates have sum sig and product prd.

The imposed TiCl₄ pressure, divided by its peak value, is (t/τ)·exp(1 − t/τ). In the theorems, yy is the time t, zz is the peak time τ, and lam is a positive factor rescaling time.
-/

open Real

namespace TiclPulseOnHydroxylatedTitaniaDecay

/-- The discriminant sig² − 4·prd of the quadratic for the decay rates equals (g1 + b1 − g2 − b2)² + 4·g2·b1. -/
theorem decay_rate_discriminant_eq_square_add_rate_product (g1 g2 b1 b2 prd sig : ℝ) (hg1 : 0 < g1) (hg2 : 0 < g2) (hb1 : 0 < b1) (hb2 : 0 < b2)
    (eprd : prd = g1 * g2 + g1 * b2 + b1 * b2) (esig : sig = g1 + g2 + b1 + b2) :
    sig ^ 2 - 4 * prd = (g1 + b1 - g2 - b2) ^ 2 + 4 * g2 * b1 := by
  subst esig eprd
  ring

/-- The normalized pressure pulse with peak time zz, evaluated at time lam·yy, equals the normalized pulse with peak time zz/lam, evaluated at time yy. -/
theorem pulse_at_scaled_time_eq_pulse_with_divided_peak_time (yy zz lam : ℝ) (hyy : 0 < yy) (hzz : 0 < zz) (hlam : 0 < lam) :
    lam * yy / zz * exp (1 - lam * yy / zz) = yy / (zz / lam) * exp (1 - yy / (zz / lam)) := by
  field_simp

end TiclPulseOnHydroxylatedTitaniaDecay
